import Mathlib

/-!
# Coulomb-enhanced recombination of a Frenkel pair

A vacancy and an interstitial with fixed, opposite charges q₁, q₂ lie in an infinite isotropic continuum of permittivity ε, without screening or other sinks. Their separation r diffuses with constant relative diffusivity Dr at thermal energy kT (Boltzmann's constant times temperature). The pair energy is U(r) = −kT·L/r, where L = |q₁q₂|/(4πε·kT) is the Onsager length. The Einstein relation gives the radial drift velocity as −(Dr/kT)·dU/dr.

The pair starts at separation r₀ and recombines on first reaching the contact radius r_c < r₀. With x = L/r₀ and y = L/r_c, the probability of eventual recombination is P = (1 − exp(−x))/(1 − exp(−y)). This solution of the backward Kolmogorov equation, with P = 1 at contact and P = 0 at infinite separation, is taken as given here. The survival probability is 1 − P.
-/

open Real

namespace CoulombEnhancedRecombinationOfAFrenkel

/-- For the pair energy U(r) = −kT·L/r, the radial drift velocity −(Dr/kT)·dU/dr equals −Dr·L/r². -/
theorem radial_drift_in_coulomb_attraction (r L Dr kT : ℝ) (hr : 0 < r) (hL : 0 < L) (hDr : 0 < Dr) (hkT : 0 < kT) :
    (-(Dr / kT)) * deriv (fun r ↦ (-kT) * L / r) r = (-Dr) * L / r ^ 2 := by
  have hder : HasDerivAt (fun r ↦ (-kT) * L / r) _ r :=
    (hasDerivAt_const _ ((-kT) * L)).fun_div (hasDerivAt_id' _) (by positivity)
  rw [hder.deriv]
  field_simp
  ring

/-- For the recombination probability P = (1 − exp(−x))/(1 − exp(−y)), the survival probability 1 − P equals (exp(−x) − exp(−y))/(1 − exp(−y)). -/
theorem survival_probability_from_recombination_probability (x y : ℝ) (hx : 0 < x) (hy : 0 < y) (hne : 1 - exp (-y) ≠ 0) :
    1 - (1 - exp (-x)) / (1 - exp (-y)) = (exp (-x) - exp (-y)) / (1 - exp (-y)) := by
  field_simp
  ring

end CoulombEnhancedRecombinationOfAFrenkel
